import Mathlib

/-!
# Proton blur limited by bound anions

In a polymer film, dissociated acid forms a weak periodic pattern of wavenumber q along x. The anions are fixed, all protons are free, no other ions move, and acid is neither consumed nor created. Protons diffuse with coefficient D and drift in the field of the separated charge, which has zero mean. L is their Debye length, L² = εk_BT/(e²h₀), with permittivity ε, temperature T, elementary charge e and mean proton density h₀. At bake time t, rt is the amplitude of the proton modulation divided by that of the anions.

For the field of a given proton profile, s = qx is the phase. The relative deviations from h₀ are w·cos s for the anions and us = b1·cos s + c2·sin 2s for the protons. The field is measured in units of eh₀/ε.
-/

open Real

namespace ProtonBlurLimitedByBoundAnions

/-- The retained factor that relaxes exponentially to 1/(1 + q²L²) satisfies the rate equation for diffusion and drift. Its time derivative is the sum of the diffusion term −Dq²·rt and the electrostatic term −D(rt − 1)/L². -/
theorem retained_factor_satisfies_rate_equation (q L t D rt : ℝ) (hq : 0 < q) (hL : 0 < L) (ht : 0 < t) (hD : 0 < D)
    (ert : rt = 1 / (1 + q ^ 2 * L ^ 2) + (1 - 1 / (1 + q ^ 2 * L ^ 2)) * exp ((-D) * (q ^ 2 + 1 / L ^ 2) * t)) :
    deriv (fun t ↦ 1 / (1 + q ^ 2 * L ^ 2) + (1 - 1 / (1 + q ^ 2 * L ^ 2)) * exp ((-D) * (q ^ 2 + 1 / L ^ 2) * t)) t = (-D) * q ^ 2 * rt - D * (rt - 1) / L ^ 2 := by
  subst ert
  have hder : HasDerivAt (fun t ↦ 1 / (1 + q ^ 2 * L ^ 2) + (1 - 1 / (1 + q ^ 2 * L ^ 2)) * exp ((-D) * (q ^ 2 + 1 / L ^ 2) * t)) _ t :=
    (((hasDerivAt_id' _).const_mul ((-D) * (q ^ 2 + 1 / L ^ 2))).exp.const_mul (1 - 1 / (1 + q ^ 2 * L ^ 2))).const_add (1 / (1 + q ^ 2 * L ^ 2))
  rw [hder.deriv]
  field_simp
  ring

/-- At time zero, the formula for the retained factor gives 1: the proton modulation equals that of the anions. -/
theorem retained_factor_at_time_zero_eq_one (q L D : ℝ) (hq : 0 < q) (hL : 0 < L) (hD : 0 < D) :
    1 / (1 + q ^ 2 * L ^ 2) + (1 - 1 / (1 + q ^ 2 * L ^ 2)) * exp ((-D) * (q ^ 2 + 1 / L ^ 2) * 0) = 1 := by
  norm_num

/-- For a proton profile with a cosine at the anion pattern's wavenumber and a sine at twice that wavenumber, the given field satisfies Gauss's law. Its derivative with respect to x equals the relative proton deviation minus that of the anions. -/
theorem two_harmonic_field_satisfies_gauss_law (q w s b1 c2 us : ℝ) (hq : 0 < q) (hw : 0 < w) (hs : 0 < s) (hb1 : 0 < b1) (hc2 : 0 < c2)
    (eus : us = b1 * cos s + c2 * sin (2 * s)) :
    q * deriv (fun s ↦ ((b1 - w) * sin s - c2 * cos (2 * s) / 2) / q) s = us - w * cos s := by
  subst eus
  have hder : HasDerivAt (fun s ↦ ((b1 - w) * sin s - c2 * cos (2 * s) / 2) / q) _ s :=
    (((hasDerivAt_id' _).sin.const_mul (b1 - w)).fun_sub ((((hasDerivAt_id' _).const_mul 2).cos.const_mul c2).div_const 2)).div_const q
  rw [hder.deriv]
  field_simp
  ring

end ProtonBlurLimitedByBoundAnions
